import Mathlib

/-!
# Steady temperatures of a part heated by a fluorine clean

Fluorine atoms enter a well-mixed chamber at the constant molar rate G. They are consumed by a film on a part at a rate k(T)·n and lost elsewhere at a rate k_L·n, where n is their steady amount and k follows the Arrhenius law. Each mole consumed by the film deposits the heat q in the part, which has the thermal conductance H to a base at temperature T₀.

Es is the molar activation energy, Rs the gas constant and Ts the temperature of part and film at which the derivative is taken. The scaled temperature rise is y = H(T − T₀)/(qG), with B = qG·Es/(H·Rs·T₀²) and ep = Rs·T₀/Es. In a steady state, ln(y/(1 − y)) minus the Arrhenius term equals ln(k(T₀)/k_L). This term is B·y for the exponent linearised about T₀ and B·y/(1 + ep·B·y) for the full law.
-/

open Real

namespace SteadyTemperaturesOfAPartHeated

/-- The derivative of the Arrhenius exponent −Es/(Rs·T) with respect to temperature, taken at Ts, is Es/(Rs·Ts²). -/
theorem deriv_arrhenius_exponent (Es Rs Ts : ℝ) (hEs : 0 < Es) (hRs : 0 < Rs) (hTs : 0 < Ts) :
    deriv (fun T ↦ (-Es) / (Rs * T)) Ts = Es / (Rs * Ts ^ 2) := by
  have hder : HasDerivAt (fun T ↦ (-Es) / (Rs * T)) _ Ts :=
    (hasDerivAt_const _ (-Es)).fun_div ((hasDerivAt_id' _).const_mul Rs) (by positivity)
  rw [hder.deriv]
  field_simp
  ring

/-- With the linearised Arrhenius exponent, the steady-state function ln(y/(1 − y)) − B·y has the slope 1/(y(1 − y)) − B with respect to y. -/
theorem deriv_steady_state_function_linearised (y B : ℝ) (hy : 0 < y) (hB : 0 < B) (hne : 1 - y ≠ 0) (hne1 : y * (1 - y) ≠ 0) :
    deriv (fun y ↦ log (y / (1 - y)) - B * y) y = 1 / (y * (1 - y)) - B := by
  have hder : HasDerivAt (fun y ↦ log (y / (1 - y)) - B * y) _ y :=
    (((hasDerivAt_id' _).fun_div ((hasDerivAt_id' _).const_sub 1) hne).log (by positivity)).fun_sub ((hasDerivAt_id' _).const_mul B)
  rw [hder.deriv]
  field_simp
  ring

/-- With the full Arrhenius law, the slope of the steady-state function with respect to y is a quadratic in y divided by y(1 − y)(1 + ep·B·y)². -/
theorem deriv_steady_state_function_full_arrhenius (y B ep : ℝ) (hy : 0 < y) (hB : 0 < B) (hep : 0 < ep) (hne : 1 - y ≠ 0)
    (hne1 : y * (1 - y) * (1 + ep * B * y) ^ 2 ≠ 0) :
    deriv (fun y ↦ log (y / (1 - y)) - B * y / (1 + ep * B * y)) y = (B * (1 + ep ^ 2 * B) * y ^ 2 - B * (1 - 2 * ep) * y + 1) / (y * (1 - y) * (1 + ep * B * y) ^ 2) := by
  have hder : HasDerivAt (fun y ↦ log (y / (1 - y)) - B * y / (1 + ep * B * y)) _ y :=
    (((hasDerivAt_id' _).fun_div ((hasDerivAt_id' _).const_sub 1) hne).log (by positivity)).fun_sub (((hasDerivAt_id' _).const_mul B).fun_div (((hasDerivAt_id' _).const_mul (ep * B)).const_add 1) (by positivity))
  rw [hder.deriv]
  field_simp
  ring

/-- The discriminant of the quadratic B(1 + ep²·B)y² − B(1 − 2ep)y + 1, the numerator of the slope for the full Arrhenius law, equals B(B(1 − 4ep) − 4). -/
theorem discriminant_of_slope_numerator (B ep : ℝ) (hB : 0 < B) (hep : 0 < ep) :
    B ^ 2 * (1 - 2 * ep) ^ 2 - 4 * B * (1 + ep ^ 2 * B) = B * (B * (1 - 4 * ep) - 4) := by
  ring

end SteadyTemperaturesOfAPartHeated
